import Mathlib

/-!
# Reaction orders in silicon etching with ion heating

Fluorine atoms (flux jf) stick to the bare part of a silicon surface with probability st. Each silicon atom leaves with four fluorine atoms, removed by ions (flux ji, yield yl silicon atoms per ion at full coverage) or thermally (rate kt per area at full coverage). The steady fluorinated fraction is th, and rate is the etch rate in silicon atoms per area and time. The order of a quantity in a parameter is its logarithmic derivative, with the other parameters fixed.

With ion heating, each ion deposits energy ei as heat, which flows to a chuck at temperature tc through the conductance g per area. The surface temperature is tw. The thermal rate kh, which replaces kt, follows an Arrhenius law with prefactor pre and activation energy divided by the Boltzmann constant ea. The etch rate is then rh, and xh is its order in kh.
-/

open Real

namespace ReactionOrdersInSiliconEtchingWith

/-- At the coverage th, the uptake of fluorine by the bare surface equals its removal by the ion-driven and thermal steps together. -/
theorem steady_coverage_satisfies_fluorine_balance (jf ji kt st yl th : ℝ) (hjf : 0 < jf) (hji : 0 < ji) (hkt : 0 < kt) (hst : 0 < st)
    (hyl : 0 < yl) (eth : th = st * jf / (st * jf + 4 * (yl * ji + kt))) :
    st * jf * (1 - th) = 4 * (yl * ji + kt) * th := by
  subst eth
  field_simp
  ring

/-- The order of the etch rate in the fluorine flux equals the bare fraction of the surface, 1 − th. -/
theorem etch_rate_order_in_fluorine_flux (jf ji kt st yl th rate : ℝ) (hjf : 0 < jf) (hji : 0 < ji) (hkt : 0 < kt) (hst : 0 < st)
    (hyl : 0 < yl) (eth : th = st * jf / (st * jf + 4 * (yl * ji + kt)))
    (erate : rate = (yl * ji + kt) * th) :
    jf * deriv (fun jf ↦ (yl * ji + kt) * (st * jf / (st * jf + 4 * (yl * ji + kt)))) jf / rate = 1 - th := by
  subst erate eth
  have hder : HasDerivAt (fun jf ↦ (yl * ji + kt) * (st * jf / (st * jf + 4 * (yl * ji + kt)))) _ jf :=
    (((hasDerivAt_id' _).const_mul st).fun_div (((hasDerivAt_id' _).const_mul st).add_const (4 * (yl * ji + kt))) (by positivity)).const_mul (yl * ji + kt)
  rw [hder.deriv]
  field_simp

/-- With the thermal rate kt held fixed, the order of the etch rate in the ion flux is the coverage times the ion-driven share of silicon removal. -/
theorem etch_rate_order_in_ion_flux_at_fixed_thermal_rate (jf ji kt st yl th rate : ℝ) (hjf : 0 < jf) (hji : 0 < ji) (hkt : 0 < kt) (hst : 0 < st)
    (hyl : 0 < yl) (eth : th = st * jf / (st * jf + 4 * (yl * ji + kt)))
    (erate : rate = (yl * ji + kt) * th) :
    ji * deriv (fun ji ↦ (yl * ji + kt) * (st * jf / (st * jf + 4 * (yl * ji + kt)))) ji / rate = th * yl * ji / (yl * ji + kt) := by
  subst erate eth
  have hder : HasDerivAt (fun ji ↦ (yl * ji + kt) * (st * jf / (st * jf + 4 * (yl * ji + kt)))) _ ji :=
    (((hasDerivAt_id' _).const_mul yl).add_const kt).fun_mul ((hasDerivAt_const _ (st * jf)).fun_div (((((hasDerivAt_id' _).const_mul yl).add_const kt).const_mul 4).const_add (st * jf)) (by positivity))
  rw [hder.deriv]
  field_simp
  ring

/-- The order of the etch rate in the thermal rate kt is the coverage times the thermal share of silicon removal. -/
theorem etch_rate_order_in_thermal_rate (jf ji kt st yl th rate : ℝ) (hjf : 0 < jf) (hji : 0 < ji) (hkt : 0 < kt) (hst : 0 < st)
    (hyl : 0 < yl) (eth : th = st * jf / (st * jf + 4 * (yl * ji + kt)))
    (erate : rate = (yl * ji + kt) * th) :
    kt * deriv (fun kt ↦ (yl * ji + kt) * (st * jf / (st * jf + 4 * (yl * ji + kt)))) kt / rate = th * kt / (yl * ji + kt) := by
  subst erate eth
  have hder : HasDerivAt (fun kt ↦ (yl * ji + kt) * (st * jf / (st * jf + 4 * (yl * ji + kt)))) _ kt :=
    ((hasDerivAt_id' _).const_add (yl * ji)).fun_mul ((hasDerivAt_const _ (st * jf)).fun_div ((((hasDerivAt_id' _).const_add (yl * ji)).const_mul 4).const_add (st * jf)) (by positivity))
  rw [hder.deriv]
  field_simp
  ring

/-- When the ions heat the surface, the order of the thermal rate kh in the ion flux is ea times the warming tw − tc, divided by the square of the surface temperature. -/
theorem thermal_rate_order_in_ion_flux_with_heating (ji pre ea tc g ei tw kh : ℝ) (hji : 0 < ji) (hpre : 0 < pre) (hea : 0 < ea)
    (htc : 0 < tc) (hg : 0 < g) (hei : 0 < ei) (etw : tw = tc + ei * ji / g)
    (ekh : kh = pre * exp ((-ea) / tw)) :
    ji * deriv (fun ji ↦ pre * exp ((-ea) / (tc + ei * ji / g))) ji / kh = ea * (tw - tc) / tw ^ 2 := by
  subst ekh etw
  have hder : HasDerivAt (fun ji ↦ pre * exp ((-ea) / (tc + ei * ji / g))) _ ji :=
    ((hasDerivAt_const _ (-ea)).fun_div ((((hasDerivAt_id' _).const_mul ei).div_const g).const_add tc) (by positivity)).exp.const_mul pre
  rw [hder.deriv]
  field_simp
  ring

/-- With ion heating, the order of the etch rate in the conductance g to the chuck is −xh · ea · (tw − tc) / tw². -/
theorem etch_rate_order_in_cooling_conductance (jf ji st yl pre ea tc g ei tw kh rh xh : ℝ) (hjf : 0 < jf) (hji : 0 < ji) (hst : 0 < st)
    (hyl : 0 < yl) (hpre : 0 < pre) (hea : 0 < ea) (htc : 0 < tc) (hg : 0 < g) (hei : 0 < ei)
    (etw : tw = tc + ei * ji / g) (ekh : kh = pre * exp ((-ea) / tw))
    (erh : rh = (yl * ji + kh) * (st * jf / (st * jf + 4 * (yl * ji + kh))))
    (exh : xh = st * jf / (st * jf + 4 * (yl * ji + kh)) * kh / (yl * ji + kh)) :
    g * deriv (fun g ↦ (yl * ji + pre * exp ((-ea) / (tc + ei * ji / g))) * (st * jf / (st * jf + 4 * (yl * ji + pre * exp ((-ea) / (tc + ei * ji / g)))))) g / rh = (-xh) * ea * (tw - tc) / tw ^ 2 := by
  subst exh erh ekh etw
  have hder : HasDerivAt (fun g ↦ (yl * ji + pre * exp ((-ea) / (tc + ei * ji / g))) * (st * jf / (st * jf + 4 * (yl * ji + pre * exp ((-ea) / (tc + ei * ji / g)))))) _ g :=
    ((((hasDerivAt_const _ (-ea)).fun_div (((hasDerivAt_const _ (ei * ji)).fun_div (hasDerivAt_id' _) (by positivity)).const_add tc) (by positivity)).exp.const_mul pre).const_add (yl * ji)).fun_mul ((hasDerivAt_const _ (st * jf)).fun_div ((((((hasDerivAt_const _ (-ea)).fun_div (((hasDerivAt_const _ (ei * ji)).fun_div (hasDerivAt_id' _) (by positivity)).const_add tc) (by positivity)).exp.const_mul pre).const_add (yl * ji)).const_mul 4).const_add (st * jf)) (by positivity))
  rw [hder.deriv]
  field_simp
  ring

end ReactionOrdersInSiliconEtchingWith
